import Mathlib

/-!
# Sensitivity of the gate-sensed share of the threshold shifts in a charge-trap stack

Two capacitors have the same SiO₂/HfO₂/Al₂O₃ stack and store the same electron charge with the same depth profile in the HfO₂. One is sensed by the silicon channel below the stack, the other by a semiconducting gate above it. The threshold voltage is that of the driving electrode relative to the sensing semiconductor, and a shift is its value after writing minus its value before. Here a is the channel-sensed shift and b the gate-sensed shift, both positive. The model is one-dimensional, with uniform permittivity in each layer and a fixed semiconductor charge at threshold. In it, the fraction b / (a + b), multiplied by the equivalent oxide thickness of the stack, gives the oxide-equivalent height of the charge centroid above the bottom of the stack.
-/

open Real

namespace SensitivityOfTheGateSensedShare

/-- For positive shifts, the derivative of the gate-sensed share b / (a + b) with respect to the gate-sensed shift b, at fixed channel-sensed shift a, is a / (a + b)². -/
theorem deriv_gate_share_wrt_gate_shift (a b : ℝ) (ha : 0 < a) (hb : 0 < b) :
    deriv (fun b ↦ b / (a + b)) b = a / (a + b) ^ 2 := by
  have hder : HasDerivAt (fun b ↦ b / (a + b)) _ b :=
    (hasDerivAt_id' _).fun_div ((hasDerivAt_id' _).const_add a) (by positivity)
  rw [hder.deriv]
  ring

/-- For positive shifts, the derivative of the gate-sensed share b / (a + b) with respect to the channel-sensed shift a, at fixed gate-sensed shift b, is −b / (a + b)². -/
theorem deriv_gate_share_wrt_channel_shift (a b : ℝ) (ha : 0 < a) (hb : 0 < b) :
    deriv (fun a ↦ b / (a + b)) a = (-b) / (a + b) ^ 2 := by
  have hder : HasDerivAt (fun a ↦ b / (a + b)) _ a :=
    (hasDerivAt_const _ b).fun_div ((hasDerivAt_id' _).add_const b) (by positivity)
  rw [hder.deriv]
  ring

end SensitivityOfTheGateSensedShare
